import Mathlib

/-!
# Riccati amplitudes at a partially transmitting interface between clean metals

Two clean metals (singlet s-wave pairing, no magnetic field) meet at a specular, spin-inactive interface with transmission probability Ds and reflection probability Rs = 1−Ds. Riccati amplitudes a, b, here real and positive, parametrize the quasiclassical propagator, whose pair amplitude is 2a/(1+ab). On the incoming trajectories of sides 1 and 2, a equals a1 and a2; on side 2's outgoing trajectory, b equals b2. With n12 = 1+a1·b2 and n22 = 1+a2·b2, wave matching gives side 1's outgoing amplitude A1s = (Rs·a1·n22+Ds·a2·n12)/(Rs·n22+Ds·n12).

In the last theorem, side 1 is a film (thickness d, Fermi velocity v₁, zero pair potential) on a half-space with constant real pair potential dl. There om is the Matsubara energy, Oms = √(om²+dl²), Ks = (1+Rs)/Ds, chi = 2d·om/(ħv₁μ) for direction cosine μ, and ys is the common value of a and b at the specular free surface. The formulas for A1s and ys are premises.
-/

open Real

namespace RiccatiAmplitudesAtAPartiallyTransmitting

/-- At transmission probability 0, the outgoing amplitude on side 1 equals a1, the incoming amplitude on the same side. -/
theorem outgoing_amplitude_at_zero_transmission (a1 a2 b2 : ℝ) (ha1 : 0 < a1) (ha2 : 0 < a2) (hb2 : 0 < b2)
    (hne : (1 - 0) * (1 + a2 * b2) + 0 * (1 + a1 * b2) ≠ 0) :
    ((1 - 0) * a1 * (1 + a2 * b2) + 0 * a2 * (1 + a1 * b2)) / ((1 - 0) * (1 + a2 * b2) + 0 * (1 + a1 * b2)) = a1 := by
  field_simp
  ring

/-- At transmission probability 1, the outgoing amplitude on side 1 equals a2, the incoming amplitude on the other side. -/
theorem outgoing_amplitude_at_full_transmission (a1 a2 b2 : ℝ) (ha1 : 0 < a1) (ha2 : 0 < a2) (hb2 : 0 < b2)
    (hne : (1 - 1) * (1 + a2 * b2) + 1 * (1 + a1 * b2) ≠ 0) :
    ((1 - 1) * a1 * (1 + a2 * b2) + 1 * a2 * (1 + a1 * b2)) / ((1 - 1) * (1 + a2 * b2) + 1 * (1 + a1 * b2)) = a2 := by
  field_simp
  ring

/-- The outgoing amplitude A1s equals the linear mean Rs·a1 + Ds·a2 of the incoming amplitudes minus the nonlinear term Rs·Ds·b2·(a1 − a2)²/(1 + b2·(Rs·a2 + Ds·a1)). -/
theorem outgoing_amplitude_eq_linear_mean_minus_nonlinear_term (a1 a2 b2 Ds Rs n12 n22 A1s : ℝ) (ha1 : 0 < a1) (ha2 : 0 < a2) (hb2 : 0 < b2)
    (hDs : 0 < Ds) (hne : Rs * n22 + Ds * n12 ≠ 0) (hne1 : 1 + b2 * (Rs * a2 + Ds * a1) ≠ 0)
    (eRs : Rs = 1 - Ds) (en12 : n12 = 1 + a1 * b2) (en22 : n22 = 1 + a2 * b2)
    (eA1s : A1s = (Rs * a1 * n22 + Ds * a2 * n12) / (Rs * n22 + Ds * n12)) :
    A1s = Rs * a1 + Ds * a2 - Rs * Ds * b2 * (a1 - a2) ^ 2 / (1 + b2 * (Rs * a2 + Ds * a1)) := by
  subst eA1s en22 en12 eRs
  field_simp
  ring

/-- If the Riccati amplitude at the film's free surface is ys = 1/(√(1 + Ws²) + Ws), with Ws = (om·cosh chi + Ks·Oms·sinh chi)/dl, then the pair amplitude there, 2·ys/(1 + ys²), equals 1/√(1 + Ws²). -/
theorem pair_amplitude_at_free_surface (om dl chi Ds Rs Ks Oms Ws ys : ℝ) (hom : 0 < om) (hdl : 0 < dl) (hchi : 0 < chi)
    (hDs : 0 < Ds) (hne : √(1 + Ws ^ 2) + Ws ≠ 0) (hne1 : 1 + ys ^ 2 ≠ 0)
    (hne2 : √(1 + Ws ^ 2) ≠ 0) (eRs : Rs = 1 - Ds) (eKs : Ks = (1 + Rs) / Ds)
    (eOms : Oms = √(om ^ 2 + dl ^ 2)) (eWs : Ws = (om * cosh chi + Ks * Oms * sinh chi) / dl)
    (eys : ys = 1 / (√(1 + Ws ^ 2) + Ws)) :
    2 * ys / (1 + ys ^ 2) = 1 / √(1 + Ws ^ 2) := by
  subst eys eWs eOms eKs eRs
  grind

end RiccatiAmplitudesAtAPartiallyTransmitting
